import Mathlib

/-!
# Field charging of a dielectric sphere by unipolar ions

A dielectric sphere of radius a and relative permittivity Ks rests in a gas of permittivity es, in a uniform applied field of magnitude Es. Ions of one polarity drift along the field and charge the initially uncharged sphere. The charge is spread evenly over the surface; diffusion, image forces and the ions' space charge are neglected.

r is the distance from the centre, x = r/a, and th is the polar angle from the axis pointing against the applied field (for positive ions). u is the charge divided by its saturation value 4π·es·a²·(3Ks/(Ks + 2))·Es. Both bs and b stand for (Ks − 1)/(Ks + 2). Up to a factor independent of x, x² + 2b/x is the ratio of the uncharged sphere's radial field to the field of the surface charge. t is the time, and ts is 4es divided by the product of ion density, elementary charge and ion mobility.
-/

open Real

namespace FieldChargingOfADielectricSphere

/-- For the uncharged sphere, the outer potential at r = a equals the inner potential 3·Es·a·cos(th)/(Ks + 2). -/
theorem potential_continuous_at_uncharged_sphere_surface (a th Es Ks : ℝ) (ha : 0 < a) (hth : 0 < th) (hEs : 0 < Es) (hKs : 0 < Ks) :
    Es * cos th * (a - (Ks - 1) / (Ks + 2) * a ^ 3 / a ^ 2) = 3 * Es * a * cos th / (Ks + 2) := by
  field_simp
  ring

/-- The polar component of the field outside the charged sphere, −1/r times the derivative of the potential with respect to th, is Es·sin(th)·(1 − bs·a³/r³). -/
theorem tangential_field_from_potential (a r th Es es Ks u bs : ℝ) (ha : 0 < a) (hr : 0 < r) (hth : 0 < th) (hEs : 0 < Es)
    (hes : 0 < es) (hKs : 0 < Ks) (hu : 0 < u) (ebs : bs = (Ks - 1) / (Ks + 2)) :
    (-deriv (fun th ↦ Es * cos th * (r - (Ks - 1) / (Ks + 2) * a ^ 3 / r ^ 2) + u * (4 * π * es * a ^ 2 * (3 * Ks / (Ks + 2)) * Es) / (4 * π * es * r)) th) / r = Es * sin th * (1 - bs * a ^ 3 / r ^ 3) := by
  subst ebs
  have hder : HasDerivAt (fun th ↦ Es * cos th * (r - (Ks - 1) / (Ks + 2) * a ^ 3 / r ^ 2) + u * (4 * π * es * a ^ 2 * (3 * Ks / (Ks + 2)) * Es) / (4 * π * es * r)) _ th :=
    (((hasDerivAt_id' _).cos.const_mul Es).mul_const (r - (Ks - 1) / (Ks + 2) * a ^ 3 / r ^ 2)).add_const (u * (4 * π * es * a ^ 2 * (3 * Ks / (Ks + 2)) * Es) / (4 * π * es * r))
  rw [hder.deriv]
  field_simp

/-- The derivative of x² + 2b/x with respect to the scaled distance x is 2(x³ − b)/x². -/
theorem deriv_radial_field_ratio (x b : ℝ) (hx : 0 < x) (hb : 0 < b) :
    deriv (fun x ↦ x ^ 2 + 2 * b / x) x = 2 * (x ^ 3 - b) / x ^ 2 := by
  have hder : HasDerivAt (fun x ↦ x ^ 2 + 2 * b / x) _ x :=
    ((hasDerivAt_id' _).fun_pow 2).fun_add ((hasDerivAt_const _ (2 * b)).fun_div (hasDerivAt_id' _) (by positivity))
  rw [hder.deriv]
  field_simp
  ring

/-- The charge fraction u = t/(t + ts) satisfies the charging equation du/dt = (1 − u)²/ts. -/
theorem charging_law_satisfies_rate_equation (t ts : ℝ) (ht : 0 < t) (hts : 0 < ts) :
    deriv (fun t ↦ t / (t + ts)) t = (1 - t / (t + ts)) ^ 2 / ts := by
  have hder : HasDerivAt (fun t ↦ t / (t + ts)) _ t :=
    (hasDerivAt_id' _).fun_div ((hasDerivAt_id' _).add_const ts) (by positivity)
  rw [hder.deriv]
  field_simp
  ring

/-- The derivative of the permittivity factor 3Ks/(Ks + 2) of the saturation charge with respect to Ks is 6/(Ks + 2)². -/
theorem deriv_permittivity_factor (Ks : ℝ) (hKs : 0 < Ks) :
    deriv (fun Ks ↦ 3 * Ks / (Ks + 2)) Ks = 6 / (Ks + 2) ^ 2 := by
  have hder : HasDerivAt (fun Ks ↦ 3 * Ks / (Ks + 2)) _ Ks :=
    ((hasDerivAt_id' _).const_mul 3).fun_div ((hasDerivAt_id' _).add_const 2) (by positivity)
  rw [hder.deriv]
  ring

end FieldChargingOfADielectricSphere
